import Mathlib

/-!
# Bound charge in a graded AlGaN layer with strain

In a Ga-face AlₓGa₁₋ₓN layer grown along +z, parallel to +c, the Al fraction is x = X·z/Ls, where z is the height in the layer, Ls its thickness and X the Al fraction at its top. Strains are relative to the unstrained alloy: u in-plane and w along c. The elastic constants C₁₃ and C₃₃ are k13 and k33, and there is no stress along c.

The zero-field polarisation along +z is P = P0 − ps·x − qs·x² + 2·f31·u + f33·w. Here P0 is its value for unstrained GaN, ps and qs are composition coefficients, and f31 and f33 are strain coefficients. All coefficients are constant. In the graded layer u = (1 − r)·ds·x, with mismatch coefficient ds and uniform degree of relaxation r (0 coherent, 1 fully relaxed). The abbreviation gs is f33·k13/k33 − f31.
-/

open Real

namespace BoundChargeInAGradedAlgan

/-- At fixed in-plane strain u, the w-dependent part of the elastic energy density, 2·k13·u·w + k33·w²/2, has zero derivative with respect to w at w = −2·k13·u/k33. -/
theorem elastic_energy_stationary_at_stress_free_strain (k13 k33 u : ℝ) (hk13 : 0 < k13) (hk33 : 0 < k33) (hu : 0 < u) :
    deriv (fun w ↦ 2 * k13 * u * w + k33 * w ^ 2 / 2) ((-2) * k13 * u / k33) = 0 := by
  have hder : HasDerivAt (fun w ↦ 2 * k13 * u * w + k33 * w ^ 2 / 2) _ ((-2) * k13 * u / k33) :=
    ((hasDerivAt_id' _).const_mul (2 * k13 * u)).fun_add ((((hasDerivAt_id' _).fun_pow 2).const_mul k33).div_const 2)
  rw [hder.deriv]
  grind

/-- The bound charge density −dP/dz at height z in the graded layer equals (X/Ls)·(ps + 2·(1 − r)·ds·gs + 2·qs·X·z/Ls). -/
theorem bound_charge_density_of_graded_layer (z Ls X ps qs ds k13 k33 f33 f31 P0 r gs : ℝ) (hz : 0 < z) (hLs : 0 < Ls) (hX : 0 < X)
    (hps : 0 < ps) (hqs : 0 < qs) (hds : 0 < ds) (hk13 : 0 < k13) (hk33 : 0 < k33)
    (hf33 : 0 < f33) (egs : gs = f33 * k13 / k33 - f31) :
    -deriv (fun z ↦ P0 - ps * (X * z / Ls) - qs * (X * z / Ls) ^ 2 + 2 * f31 * (1 - r) * ds * (X * z / Ls) + f33 * ((-2) * k13 / k33) * (1 - r) * ds * (X * z / Ls)) z = X / Ls * (ps + 2 * (1 - r) * ds * gs + 2 * qs * X * z / Ls) := by
  subst egs
  have hder : HasDerivAt (fun z ↦ P0 - ps * (X * z / Ls) - qs * (X * z / Ls) ^ 2 + 2 * f31 * (1 - r) * ds * (X * z / Ls) + f33 * ((-2) * k13 / k33) * (1 - r) * ds * (X * z / Ls)) _ z :=
    (((((((hasDerivAt_id' _).const_mul X).div_const Ls).const_mul ps).const_sub P0).fun_sub (((((hasDerivAt_id' _).const_mul X).div_const Ls).fun_pow 2).const_mul qs)).fun_add ((((hasDerivAt_id' _).const_mul X).div_const Ls).const_mul (2 * f31 * (1 - r) * ds))).fun_add ((((hasDerivAt_id' _).const_mul X).div_const Ls).const_mul (f33 * ((-2) * k13 / k33) * (1 - r) * ds))
  rw [hder.deriv]
  ring

end BoundChargeInAGradedAlgan
